import Mathlib

/-!
# Nucleation barrier, critical nucleus and rate gain in pulse plating

Nickel is plated with rectangular current pulses of duty cycle g, at the mean current of a direct-current reference. A spherical-cap nucleus of radius r has formation energy ΔG(r) = f·(4πr²·sig − 4πr³·q/(3v)). Here sig is the surface energy, v the atomic volume, f the wetting factor, and q = zeη (z electrons per atom, elementary charge e, cathodic overpotential η). The critical radius is 2·sig·v/q.

Nucleation is absent between pulses and stationary during them, with rate A·exp(−K/η²), where A is constant and K/η² is the barrier divided by k_BT. The current density follows Tafel's law, j₀·exp(η/b). With reference overpotential η_dc, set x = b/η_dc, kap = K/η_dc² and L = ln(1/g). The pulse overpotential is then η_dc·(1+xL), and G, the time-averaged nucleation rate relative to direct current, obeys ln G = kap·(1−1/(1+xL)²) − L.
-/

open Real

namespace NucleationBarrierCriticalNucleusAndRate

/-- At the critical radius 2·sig·v/q, the formation energy of the spherical cap equals 16π·f·sig³·v²/(3q²). -/
theorem formation_energy_at_critical_radius (sig v q f : ℝ) (hsig : 0 < sig) (hv : 0 < v) (hq : 0 < q) (hf : 0 < f) :
    f * (4 * π * (2 * sig * v / q) ^ 2 * sig - 4 * π * (2 * sig * v / q) ^ 3 * q / (3 * v)) = 16 * π * f * sig ^ 3 * v ^ 2 / (3 * q ^ 2) := by
  field_simp
  ring

/-- The number of atoms in the critical nucleus, its volume divided by the atomic volume v, equals twice its formation energy divided by q = zeη. -/
theorem critical_nucleus_atoms_eq_twice_barrier_div_q (sig v q f : ℝ) (hsig : 0 < sig) (hv : 0 < v) (hq : 0 < q) (hf : 0 < f) :
    4 * π * f * (2 * sig * v / q) ^ 3 / (3 * v) = 2 * (f * (4 * π * (2 * sig * v / q) ^ 2 * sig - 4 * π * (2 * sig * v / q) ^ 3 * q / (3 * v))) / q := by
  field_simp
  ring

/-- At fixed x and kap, the derivative of the logarithm of the time-averaged gain, ln G = kap·(1 − 1/(1 + xL)²) − L, with respect to L = ln(1/g) is 2·kap·x/(1 + xL)³ − 1. -/
theorem deriv_log_averaged_gain_wrt_log_inverse_duty (x kap L : ℝ) (hx : 0 < x) (hkap : 0 < kap) (hL : 0 < L) :
    deriv (fun L ↦ kap * (1 - 1 / (1 + x * L) ^ 2) - L) L = 2 * kap * x / (1 + x * L) ^ 3 - 1 := by
  have hder : HasDerivAt (fun L ↦ kap * (1 - 1 / (1 + x * L) ^ 2) - L) _ L :=
    ((((hasDerivAt_const _ 1).fun_div ((((hasDerivAt_id' _).const_mul x).const_add 1).fun_pow 2) (by positivity)).const_sub 1).const_mul kap).fun_sub (hasDerivAt_id' _)
  rw [hder.deriv]
  field_simp
  ring

end NucleationBarrierCriticalNucleusAndRate
